import Mathlib

/-!
# Loss of O atoms in a travelling gas parcel

A uniform parcel of O and O₂ travels away from a plasma source without mixing with its neighbours. O atoms are lost at the wall and by O + O + O₂ → 2 O₂.

At constant volume and O₂ density, n is the atom density after the travel time t, and n0 its value at the source. Per unit volume and time, the wall removes k·n atoms, and b·n² recombination events remove two atoms each. C = k/(2b(exp(k t) − 1)) is the limit of n for n0 → ∞, and r is the source density divided by C·exp(k t).

At constant pressure and temperature, the parcel shrinks instead. It holds A atoms and B O₂ molecules in the volume V at total particle density N1. L is the number of atoms lost per unit volume and time, and z is the time from this state, with atoms lost at the fixed rate L·V.
-/

open Real

namespace LossOfOAtomsInA

/-- The atom density given by 1/n = exp(k t)/n0 + (2b/k)(exp(k t) − 1) satisfies the loss law dn/dt = −k n − 2b n². -/
theorem atom_density_satisfies_loss_law (t k b n0 n : ℝ) (ht : 0 < t) (hk : 0 < k) (hb : 0 < b) (hn0 : 0 < n0)
    (hne : exp (k * t) / n0 + 2 * b * (exp (k * t) - 1) / k ≠ 0)
    (en : n = 1 / (exp (k * t) / n0 + 2 * b * (exp (k * t) - 1) / k)) :
    deriv (fun t ↦ 1 / (exp (k * t) / n0 + 2 * b * (exp (k * t) - 1) / k)) t = (-k) * n - 2 * b * n ^ 2 := by
  subst en
  have hder : HasDerivAt (fun t ↦ 1 / (exp (k * t) / n0 + 2 * b * (exp (k * t) - 1) / k)) _ t :=
    (hasDerivAt_const _ 1).fun_div ((((hasDerivAt_id' _).const_mul k).exp.div_const n0).fun_add (((((hasDerivAt_id' _).const_mul k).exp.sub_const 1).const_mul (2 * b)).div_const k)) hne
  rw [hder.deriv]
  field_simp
  ring

/-- At t = 0 the same density formula gives the source value n0. -/
theorem atom_density_at_time_zero (k b n0 : ℝ) (hk : 0 < k) (hb : 0 < b) (hn0 : 0 < n0)
    (hne : exp (k * 0) / n0 + 2 * b * (exp (k * 0) - 1) / k ≠ 0) :
    1 / (exp (k * 0) / n0 + 2 * b * (exp (k * 0) - 1) / k) = n0 := by
  norm_num

/-- A source density of r·C·exp(k t) gives the density C·r/(1 + r) after the travel time t. -/
theorem delivered_density_from_scaled_source_density (t k b r C : ℝ) (ht : 0 < t) (hk : 0 < k) (hb : 0 < b) (hr : 0 < r)
    (hne : 2 * b * (exp (k * t) - 1) ≠ 0)
    (hne1 : exp (k * t) / (r * C * exp (k * t)) + 2 * b * (exp (k * t) - 1) / k ≠ 0)
    (hne2 : r * C * exp (k * t) ≠ 0) (eC : C = k / (2 * b * (exp (k * t) - 1))) :
    1 / (exp (k * t) / (r * C * exp (k * t)) + 2 * b * (exp (k * t) - 1) / k) = C * r / (1 + r) := by
  subst eC
  field_simp

/-- When every two lost atoms return one O₂ molecule and the total particle density stays at N1, the atom density changes at the rate −L(1 − x/2) at z = 0. Here x = A/(V·N1) is the atom fraction at that moment. -/
theorem atom_density_rate_at_constant_total_density (A B L N1 V : ℝ) (hA : 0 < A) (hB : 0 < B) (hL : 0 < L) (hN1 : 0 < N1)
    (hne : A + B - L * ((A + B) / N1) * 0 / 2 ≠ 0) (eV : V = (A + B) / N1) :
    deriv (fun z ↦ N1 * (A - L * ((A + B) / N1) * z) / (A + B - L * ((A + B) / N1) * z / 2)) 0 = (-L) * (1 - A / V / (2 * N1)) := by
  subst eV
  have hder : HasDerivAt (fun z ↦ N1 * (A - L * ((A + B) / N1) * z) / (A + B - L * ((A + B) / N1) * z / 2)) _ 0 :=
    ((((hasDerivAt_id' _).const_mul (L * ((A + B) / N1))).const_sub A).const_mul N1).fun_div ((((hasDerivAt_id' _).const_mul (L * ((A + B) / N1))).div_const 2).const_sub (A + B)) (by positivity)
  rw [hder.deriv]
  field_simp
  ring

end LossOfOAtomsInA
